import Mathlib

/-!
# Sweep of a semicircular wire loop with elastically held feet

A semicircular wire loop of radius r, a linearly elastic, shear-rigid rod with bending stiffness B and torsional stiffness C, carries a small uniform force q per length normal to its plane. Its feet stay in place but turn against springs of stiffness sb (tilt about the line joining them) and st (twist about the wire axis). The apex transmits a couple q·r²·(1−cc). At angle θ from the apex, the bending moment is q·r²·(1−cc·cos θ) and the torque q·r²·(θ−cc·sin θ); Mf and Tf are their foot values. Castigliano's condition for zero apex rotation and the unit-load expression for the sweep (sideways apex displacement) are premises. Further, Ss = 1/B+1/C, etas = 4/(π·r·Ss·st), and cs is cc at zero apex rotation. dclamp is the sweep with clamped feet; rel is the correction linear in 1/sb and 1/st, divided by dclamp.
-/

open Real

namespace SweepOfASemicircularWireLoop

/-- At the foot, θ = π/2, the bending moment equals q·r², independent of the apex couple. -/
theorem bending_moment_at_foot (cc r q Mf : ℝ) (hcc : 0 < cc) (hr : 0 < r) (hq : 0 < q) (eMf : Mf = q * r ^ 2) :
    q * r ^ 2 * (1 - cc * cos (π / 2)) = Mf := by
  subst eMf
  norm_num

/-- At the foot, θ = π/2, the torque equals q·r²·(π/2 − cc). -/
theorem torque_at_foot (cc r q Tf : ℝ) (hcc : 0 < cc) (hr : 0 < r) (hq : 0 < q)
    (eTf : Tf = q * r ^ 2 * (π / 2 - cc)) :
    q * r ^ 2 * (π / 2 - cc * sin (π / 2)) = Tf := by
  subst eTf
  norm_num

/-- The value cs = 4/π + (π/2 − 4/π)·etas/(1 + etas) satisfies the condition for zero apex rotation, r·Ss·(π·cs/4 − 1) = (π/2 − cs)/st. -/
theorem couple_parameter_satisfies_zero_apex_rotation (r B C st Ss etas cs : ℝ) (hr : 0 < r) (hB : 0 < B) (hC : 0 < C) (hst : 0 < st)
    (eSs : Ss = 1 / B + 1 / C) (eetas : etas = 4 / (π * r * Ss * st))
    (ecs : cs = 4 / π + (π / 2 - 4 / π) * etas / (1 + etas)) :
    r * Ss * (π * cs / 4 - 1) = (π / 2 - cs) / st := by
  subst ecs eetas eSs
  field_simp
  ring

/-- With this value of cs, the unit-load expression for the sweep equals the clamped sweep plus a tilt term q·r³/sb and a twist term q·r³·(1 − 2/π)·(π/2 − 4/π)/((1 + etas)·st). -/
theorem sweep_eq_clamped_sweep_add_tilt_and_twist_terms (r q B C sb st Ss etas cs dclamp : ℝ) (hr : 0 < r) (hq : 0 < q) (hB : 0 < B) (hC : 0 < C)
    (hsb : 0 < sb) (hst : 0 < st) (eSs : Ss = 1 / B + 1 / C)
    (eetas : etas = 4 / (π * r * Ss * st))
    (ecs : cs = 4 / π + (π / 2 - 4 / π) * etas / (1 + etas))
    (edclamp : dclamp = q * r ^ 4 * ((1 - 2 / π) / B + (π ^ 2 / 8 - π / 2 + 1 - 2 / π) / C)) :
    q * r ^ 4 * ((1 - cs / 2) / B + (π ^ 2 / 8 - π / 2 + 1 - cs / 2) / C) + q * r ^ 3 * (1 / sb + (π / 2 - cs) / st) = dclamp + q * r ^ 3 * (1 / sb + (1 - 2 / π) * (π / 2 - 4 / π) / ((1 + etas) * st)) := by
  subst edclamp ecs eetas eSs
  field_simp
  ring

/-- At fixed load, wire stiffnesses and foot stiffnesses, the ratio rel of the first-order correction to the clamped sweep satisfies r·d(rel)/dr = −rel, the differential form of proportionality to 1/r. -/
theorem radius_mul_deriv_relative_correction_eq_neg (r q B C sb st dclamp rel : ℝ) (hr : 0 < r) (hq : 0 < q) (hB : 0 < B) (hC : 0 < C)
    (hsb : 0 < sb) (hst : 0 < st) (hne : dclamp ≠ 0)
    (hne1 : q * r ^ 4 * ((1 - 2 / π) / B + (π ^ 2 / 8 - π / 2 + 1 - 2 / π) / C) ≠ 0)
    (edclamp : dclamp = q * r ^ 4 * ((1 - 2 / π) / B + (π ^ 2 / 8 - π / 2 + 1 - 2 / π) / C))
    (erel : rel = q * r ^ 3 * (1 / sb + (1 - 2 / π) * (π / 2 - 4 / π) / st) / dclamp) :
    r * deriv (fun r ↦ q * r ^ 3 * (1 / sb + (1 - 2 / π) * (π / 2 - 4 / π) / st) / (q * r ^ 4 * ((1 - 2 / π) / B + (π ^ 2 / 8 - π / 2 + 1 - 2 / π) / C))) r = -rel := by
  subst erel edclamp
  have hder : HasDerivAt (fun r ↦ q * r ^ 3 * (1 / sb + (1 - 2 / π) * (π / 2 - 4 / π) / st) / (q * r ^ 4 * ((1 - 2 / π) / B + (π ^ 2 / 8 - π / 2 + 1 - 2 / π) / C))) _ r :=
    ((((hasDerivAt_id' _).fun_pow 3).const_mul q).mul_const (1 / sb + (1 - 2 / π) * (π / 2 - 4 / π) / st)).fun_div ((((hasDerivAt_id' _).fun_pow 4).const_mul q).mul_const ((1 - 2 / π) / B + (π ^ 2 / 8 - π / 2 + 1 - 2 / π) / C)) hne1
  rw [hder.deriv]
  field_simp
  ring

end SweepOfASemicircularWireLoop
